import Mathlib

/-!
# Hönl–London sums for the orientational polarizability of a symmetric top

A rigid symmetric top at temperature T has its permanent dipole along the symmetry axis and levels E = BJ(J+1) + (A−B)K², with rotational constants A and B taken as energies. Dipole transitions conserve K and change J by +1, 0 or −1. Their relative strengths, the Hönl–London factors, are Sp, Sz and Sm respectively; their formulas are taken as hypotheses. The symbol p stands for J, q for |K| and z for B/kT, all treated as positive real numbers. In units of kT, the transition energies are x₊ = 2z(p+1) for J → J+1, zero for J → J, and x₋ = −2zp for J → J−1. A state contributes Sz + 2Sp/x₊ + 2Sm/x₋, multiplied by its population, to the ratio of the orientational polarizability to its classical value μ²/3kT, where μ is the dipole moment.
-/

open Real

namespace HNlLondonSumsForThe

/-- The Hönl–London factors of the transitions J → J+1, J → J and J → J−1 add up to one. -/
theorem honl_london_factors_sum_to_one (p q Sm Sp Sz : ℝ) (hp : 0 < p) (hq : 0 < q)
    (eSm : Sm = (p ^ 2 - q ^ 2) / (p * (2 * p + 1)))
    (eSp : Sp = ((p + 1) ^ 2 - q ^ 2) / ((p + 1) * (2 * p + 1)))
    (eSz : Sz = q ^ 2 / (p * (p + 1))) :
    Sp + Sz + Sm = 1 := by
  subst eSz eSp eSm
  field_simp
  ring

/-- The two second-order Stark terms in a state's contribution to the polarizability ratio, 2Sp/x₊ + 2Sm/x₋, add up to K²/(zJ²(J+1)²), where z = B/kT. -/
theorem second_order_stark_terms_closed_form (p q z Sm Sp : ℝ) (hp : 0 < p) (hq : 0 < q) (hz : 0 < z)
    (eSm : Sm = (p ^ 2 - q ^ 2) / (p * (2 * p + 1)))
    (eSp : Sp = ((p + 1) ^ 2 - q ^ 2) / ((p + 1) * (2 * p + 1))) :
    Sp / (z * (p + 1)) - Sm / (z * p) = q ^ 2 / (z * p ^ 2 * (p + 1) ^ 2) := by
  subst eSp eSm
  field_simp
  ring

/-- The cubes of the transition energies out of a state, in units of kT and weighted by their Hönl–London factors, sum to Sp·x₊³ + Sm·x₋³ = 8(B/kT)³(2J(J+1) + 1 − K²). -/
theorem weighted_cubed_transition_energy_closed_form (p q z Sm Sp : ℝ) (hp : 0 < p) (hq : 0 < q) (hz : 0 < z)
    (eSm : Sm = (p ^ 2 - q ^ 2) / (p * (2 * p + 1)))
    (eSp : Sp = ((p + 1) ^ 2 - q ^ 2) / ((p + 1) * (2 * p + 1))) :
    Sp * (2 * z * (p + 1)) ^ 3 - Sm * (2 * z * p) ^ 3 = 8 * z ^ 3 * (2 * p * (p + 1) + 1 - q ^ 2) := by
  subst eSp eSm
  field_simp
  ring

end HNlLondonSumsForThe
